import Mathlib

/-!
# Energy barrier of a uniaxial macrospin in an opposing field

A uniformly magnetised single-domain magnet has volume V, saturation magnetisation M_s and uniaxial anisotropy constant K > 0, at temperature T. Its magnetisation starts along +z, on the easy axis, and a field of magnitude B points along −z. The energy consists of the anisotropy energy KV(1 − u²) and the Zeeman energy M_s V B u, where u is the z-component of the unit vector along the magnetisation. The symbol epsu is this energy at u, divided by k_B T. The symbol De is KV/(k_B T), and hh is the reduced field B/B_k, with the anisotropy field B_k = 2K/M_s. For hh < 1, the barrier top lies at u = hh and the starting direction is u = 1.
-/

open Real

namespace EnergyBarrierOfAUniaxialMacrospin

/-- The sum of the anisotropy and Zeeman energies, in units of k_B T, equals the constant De (1 + hh²) minus De (u − hh)². -/
theorem energy_eq_completed_square (u hh De epsu : ℝ) (hhh : 0 < hh) (hDe : 0 < De)
    (eepsu : epsu = De * (1 - u ^ 2) + 2 * De * hh * u) :
    epsu = De * (1 + hh ^ 2) - De * (u - hh) ^ 2 := by
  subst eepsu
  ring

/-- The energy at u = hh minus the energy at u = 1, in units of k_B T, is De (1 − hh)². -/
theorem energy_difference_between_barrier_and_start (hh De : ℝ) (hhh : 0 < hh) (hDe : 0 < De) :
    De * (1 - hh ^ 2) + 2 * De * hh * hh - (De * (1 - 1 ^ 2) + 2 * De * hh * 1) = De * (1 - hh) ^ 2 := by
  ring

end EnergyBarrierOfAUniaxialMacrospin
